import Mathlib

/-!
# Dipole mode of a linac cavity: the Panofsky–Wenzel relation and the energy exchange with a bunch

An ultrarelativistic point bunch of electrons, with charge of magnitude q, crosses a thin accelerating cavity at time t with transverse offset x. The cavity has a dipole mode of angular frequency om and complex transverse voltage amplitude A = ar + i·ai. The speed of light is cc, and k = om/cc. To first order in x, the transverse and longitudinal voltages are taken to be

V⊥ = Im(A·exp(i·om·t)) = ar·sin(om·t) + ai·cos(om·t),
V∥ = −k·x·Re(A·exp(i·om·t)) = −k·x·(ar·cos(om·t) − ai·sin(om·t)).

V∥ is an electron's energy gain divided by the elementary charge, so the bunch gives the mode the energy −q·V∥. The mode stores the energy U = |A|²/(om·rq), which defines rq, its R/Q in ohms. The bunch is taken to change the amplitude by δA = ½·om·k·rq·q·x·exp(−i·om·t). The quantities x, t, om, cc and rq are assumed positive.
-/

open Real

namespace DipoleModeOfALinacCavity

/-- The transverse and longitudinal voltages of the dipole mode satisfy the Panofsky–Wenzel relation ∂V⊥/∂t = −cc·∂V∥/∂x. -/
theorem dipole_voltages_satisfy_panofsky_wenzel (x t om cc ar ai : ℝ) (hx : 0 < x) (ht : 0 < t) (hom : 0 < om) (hcc : 0 < cc) :
    deriv (fun t ↦ ar * sin (om * t) + ai * cos (om * t)) t = (-cc) * deriv (fun x ↦ (-(om / cc)) * x * (ar * cos (om * t) - ai * sin (om * t))) x := by
  have hder1 : HasDerivAt (fun t ↦ ar * sin (om * t) + ai * cos (om * t)) _ t :=
    (((hasDerivAt_id' _).const_mul om).sin.const_mul ar).fun_add (((hasDerivAt_id' _).const_mul om).cos.const_mul ai)
  have hder2 : HasDerivAt (fun x ↦ (-(om / cc)) * x * (ar * cos (om * t) - ai * sin (om * t))) _ x :=
    ((hasDerivAt_id' _).const_mul (-(om / cc))).mul_const (ar * cos (om * t) - ai * sin (om * t))
  rw [hder1.deriv, hder2.deriv]
  field_simp
  ring

/-- The stored energy after the bunch has passed, |A + δA|²/(om·rq), has derivative −V∥ with respect to q at q = 0. To first order in q, the mode's energy thus changes by −q·V∥, the energy the bunch gives it. -/
theorem amplitude_change_balances_energy_to_first_order_in_charge (x t om cc rq ar ai : ℝ) (hx : 0 < x) (ht : 0 < t) (hom : 0 < om) (hcc : 0 < cc)
    (hrq : 0 < rq) :
    deriv (fun q ↦ ((ar + om * (om / cc) * rq * q * x * cos (om * t) / 2) ^ 2 + (ai - om * (om / cc) * rq * q * x * sin (om * t) / 2) ^ 2) / (om * rq)) 0 = om / cc * x * (ar * cos (om * t) - ai * sin (om * t)) := by
  have hder : HasDerivAt (fun q ↦ ((ar + om * (om / cc) * rq * q * x * cos (om * t) / 2) ^ 2 + (ai - om * (om / cc) * rq * q * x * sin (om * t) / 2) ^ 2) / (om * rq)) _ 0 :=
    ((((((((hasDerivAt_id' _).const_mul (om * (om / cc) * rq)).mul_const x).mul_const (cos (om * t))).div_const 2).const_add ar).fun_pow 2).fun_add (((((((hasDerivAt_id' _).const_mul (om * (om / cc) * rq)).mul_const x).mul_const (sin (om * t))).div_const 2).const_sub ai).fun_pow 2)).div_const (om * rq)
  rw [hder.deriv]
  grind

end DipoleModeOfALinacCavity
